import Mathlib

/-!
# Axial share of the electric energy in a high-aperture focus

A linearly polarised beam of uniform intensity is focused in vacuum by a lossless lens that obeys the sine condition and turns the field vectors of each ray rigidly. The focused rays fill a cone of half angle a (in radians), and w is the cosine of this half angle.

In this model, the electric energy in the focal plane is divided among three field components: (5 + 2w + w²)/8 belongs to the one along the input polarisation, (1 − w)²/24 to the transverse one across it, and (1 − w)(2 + w)/6 to the axial one. Averaging the squared axial component of the rays' unit polarisation vectors with the ray power as weight gives (1 − w²)/4 instead. These expressions are taken as given.
-/

open Real

namespace AxialShareOfTheElectricEnergy

/-- The shares of the focal-plane electric energy that belong to the three field components add up to 1. -/
theorem energy_shares_sum_to_one (w : ℝ) (hw : 0 < w) :
    (5 + 2 * w + w ^ 2) / 8 + (1 - w) ^ 2 / 24 + (1 - w) * (2 + w) / 6 = 1 := by
  ring

/-- The derivative of the axial energy share with respect to the half angle a is sin a · (1 + 2 cos a)/6. -/
theorem deriv_axial_share_wrt_half_angle (a : ℝ) (ha : 0 < a) :
    deriv (fun a ↦ (1 - cos a) * (2 + cos a) / 6) a = sin a * (1 + 2 * cos a) / 6 := by
  have hder : HasDerivAt (fun a ↦ (1 - cos a) * (2 + cos a) / 6) _ a :=
    (((hasDerivAt_id' _).cos.const_sub 1).fun_mul ((hasDerivAt_id' _).cos.const_add 2)).div_const 6
  rw [hder.deriv]
  ring

/-- The axial share of the focal-plane electric energy minus the power-weighted average of the squared axial polarisation component equals (1 − w)²/12. -/
theorem axial_share_sub_power_weighted_average (w : ℝ) (hw : 0 < w) :
    (1 - w) * (2 + w) / 6 - (1 - w ^ 2) / 4 = (1 - w) ^ 2 / 12 := by
  ring

end AxialShareOfTheElectricEnergy
